import Mathlib

/-!
# Graphite gasification in CO₂/CO: response of the rate to pressure and temperature

Graphite is gasified in a CO₂/CO mixture. CO₂ puts oxygen on free carbon sites and releases CO (rate constant k₁), CO removes this oxygen (k₋₁), and oxygen-covered sites release CO irreversibly (k₃). The sites are identical and independent, xt is their constant total number, and the coverage is steady. The surface pressures are y1 for CO and y2 for CO₂.

In the pressure theorems, x1, xm and x3 are k₁, k₋₁ and k₃, Ds = x1·y2 + xm·y1 + x3, and rs is the gasification rate before the change.

In the temperature theorems, x1, xm and x3 are the constant Arrhenius prefactors, g1, gm and g3 the activation energies, and B = 1/(RT). Then f1, fm and f3 are k₁, k₋₁ and k₃ at B, DB = f1·y2 + fm·y1 + f3, EB is the apparent activation energy, and mB is the mean of g1, gm and g3 with weights f1·y2/DB, fm·y1/DB and f3/DB.
-/

open Real

namespace GraphiteGasificationInCoCoResponse

/-- Doubling the CO pressure at fixed CO₂ pressure multiplies the gasification rate by 1/(1 + φ), where φ = xm·y1/Ds is taken before the change. -/
theorem rate_factor_of_doubled_co_pressure (x1 xm x3 y1 y2 xt Ds rs : ℝ) (hx1 : 0 < x1) (hxm : 0 < xm) (hx3 : 0 < x3) (hy1 : 0 < y1)
    (hy2 : 0 < y2) (hxt : 0 < xt) (eDs : Ds = x1 * y2 + xm * y1 + x3)
    (ers : rs = x1 * xt * y2 / (1 + xm / x3 * y1 + x1 / x3 * y2)) :
    x1 * xt * y2 / (1 + xm / x3 * (2 * y1) + x1 / x3 * y2) / rs = 1 / (1 + xm * y1 / Ds) := by
  subst ers eDs
  field_simp
  ring

/-- Doubling the CO₂ pressure at fixed CO pressure multiplies the gasification rate by 2/(1 + θ), where θ = x1·y2/Ds is the oxygen coverage before the change. -/
theorem rate_factor_of_doubled_co2_pressure (x1 xm x3 y1 y2 xt Ds rs : ℝ) (hx1 : 0 < x1) (hxm : 0 < xm) (hx3 : 0 < x3) (hy1 : 0 < y1)
    (hy2 : 0 < y2) (hxt : 0 < xt) (eDs : Ds = x1 * y2 + xm * y1 + x3)
    (ers : rs = x1 * xt * y2 / (1 + xm / x3 * y1 + x1 / x3 * y2)) :
    x1 * xt * (2 * y2) / (1 + xm / x3 * y1 + x1 / x3 * (2 * y2)) / rs = 2 / (1 + x1 * y2 / Ds) := by
  subst ers eDs
  field_simp
  ring

/-- The negative derivative of the logarithm of the gasification rate with respect to 1/(RT), at fixed pressures, is a weighted mean of three energies. These are g1, g3 and g3 + g1 − gm, with weights f3/DB, f1·y2/DB and fm·y1/DB. -/
theorem apparent_activation_energy_eq_weighted_mean (x1 xm x3 y1 y2 xt g1 gm g3 B f1 f3 fm DB EB : ℝ) (hx1 : 0 < x1) (hxm : 0 < xm)
    (hx3 : 0 < x3) (hy1 : 0 < y1) (hy2 : 0 < y2) (hxt : 0 < xt) (hg1 : 0 < g1) (hgm : 0 < gm)
    (hg3 : 0 < g3) (hB : 0 < B) (ef1 : f1 = x1 * exp ((-g1) * B))
    (ef3 : f3 = x3 * exp ((-g3) * B)) (efm : fm = xm * exp ((-gm) * B))
    (eDB : DB = f1 * y2 + fm * y1 + f3)
    (eEB : EB = (f3 * g1 + f1 * y2 * g3 + fm * y1 * (g3 + g1 - gm)) / DB) :
    -deriv (fun B ↦ log (xt * (x1 * exp ((-g1) * B)) * y2 / (1 + xm * exp ((-gm) * B) / (x3 * exp ((-g3) * B)) * y1 + x1 * exp ((-g1) * B) / (x3 * exp ((-g3) * B)) * y2))) B = EB := by
  subst eEB eDB efm ef3 ef1
  have hder : HasDerivAt (fun B ↦ log (xt * (x1 * exp ((-g1) * B)) * y2 / (1 + xm * exp ((-gm) * B) / (x3 * exp ((-g3) * B)) * y1 + x1 * exp ((-g1) * B) / (x3 * exp ((-g3) * B)) * y2))) _ B :=
    ((((((hasDerivAt_id' _).const_mul (-g1)).exp.const_mul x1).const_mul xt).mul_const y2).fun_div (((((((hasDerivAt_id' _).const_mul (-gm)).exp.const_mul xm).fun_div (((hasDerivAt_id' _).const_mul (-g3)).exp.const_mul x3) (by positivity)).mul_const y1).const_add 1).fun_add (((((hasDerivAt_id' _).const_mul (-g1)).exp.const_mul x1).fun_div (((hasDerivAt_id' _).const_mul (-g3)).exp.const_mul x3) (by positivity)).mul_const y2)) (by positivity)).log (by positivity)
  rw [hder.deriv]
  field_simp
  ring

/-- At fixed pressures, the derivative of the oxygen coverage with respect to 1/(RT) is the coverage times the difference between the weighted mean activation energy mB and the activation energy g1 of oxygen uptake from CO₂. -/
theorem deriv_oxygen_coverage_wrt_inverse_rt (x1 xm x3 y1 y2 g1 gm g3 B f1 f3 fm DB mB : ℝ) (hx1 : 0 < x1) (hxm : 0 < xm)
    (hx3 : 0 < x3) (hy1 : 0 < y1) (hy2 : 0 < y2) (hg1 : 0 < g1) (hgm : 0 < gm) (hg3 : 0 < g3)
    (hB : 0 < B) (ef1 : f1 = x1 * exp ((-g1) * B)) (ef3 : f3 = x3 * exp ((-g3) * B))
    (efm : fm = xm * exp ((-gm) * B)) (eDB : DB = f1 * y2 + fm * y1 + f3)
    (emB : mB = (f1 * y2 * g1 + fm * y1 * gm + f3 * g3) / DB) :
    deriv (fun B ↦ x1 * exp ((-g1) * B) * y2 / (x1 * exp ((-g1) * B) * y2 + xm * exp ((-gm) * B) * y1 + x3 * exp ((-g3) * B))) B = f1 * y2 / DB * (mB - g1) := by
  subst emB eDB efm ef3 ef1
  have hder : HasDerivAt (fun B ↦ x1 * exp ((-g1) * B) * y2 / (x1 * exp ((-g1) * B) * y2 + xm * exp ((-gm) * B) * y1 + x3 * exp ((-g3) * B))) _ B :=
    ((((hasDerivAt_id' _).const_mul (-g1)).exp.const_mul x1).mul_const y2).fun_div ((((((hasDerivAt_id' _).const_mul (-g1)).exp.const_mul x1).mul_const y2).fun_add ((((hasDerivAt_id' _).const_mul (-gm)).exp.const_mul xm).mul_const y1)).fun_add (((hasDerivAt_id' _).const_mul (-g3)).exp.const_mul x3)) (by positivity)
  rw [hder.deriv]
  field_simp
  ring

end GraphiteGasificationInCoCoResponse
